import Mathlib

/-!
# Relaxation time of the dissociation equilibrium F₂ + M ⇌ 2F + M

Fluorine dissociates and recombines in a closed, uniform ideal gas at fixed volume and temperature. Per unit volume and time there are kds·[F₂][M] dissociations and krs·[F]²[M] recombinations (molecules formed). Fs and Bs are the equilibrium number densities of F and F₂, and K = kds/krs = Fs²/Bs. The displacement xs counts excess dissociations per volume: [F₂] = Bs−xs, [F] = Fs+2·xs. Its time derivative is the net dissociation rate. Ms is the constant density of an inert collision partner M or, where all particles are equally effective partners, the total equilibrium density, so that [M] = Ms+xs. A catalytic wall, where included, forms kws·[F] molecules per gas volume and time and obeys detailed balance. Finally, ts is time, xz the initial displacement, taus the gas-phase relaxation time τ, with 1/τ = Ms·(kds+4·krs·Fs), and Xs = Fs+K/4.
-/

open Real

namespace RelaxationTimeOfTheDissociationEquilibrium

/-- With constant partner density and kds = krs·Fs²/Bs, the net dissociation rate at a positive displacement xs equals −Ms·(kds + 4·krs·Fs)·xs − 4·krs·Ms·xs². -/
theorem net_rate_linear_plus_quadratic_in_displacement (krs Ms Fs Bs xs : ℝ) (hkrs : 0 < krs) (hMs : 0 < Ms) (hFs : 0 < Fs) (hBs : 0 < Bs)
    (hxs : 0 < xs) :
    Ms * (krs * Fs ^ 2 / Bs * (Bs - xs) - krs * (Fs + 2 * xs) ^ 2) = (-Ms) * (krs * Fs ^ 2 / Bs + 4 * krs * Fs) * xs - 4 * krs * Ms * xs ^ 2 := by
  field_simp
  ring

/-- With constant partner density, the derivative of the net dissociation rate with respect to the displacement at xs = 0 is −Ms·(kds + 4·krs·Fs), that is, −1/τ. -/
theorem net_rate_slope_at_zero_displacement (kds krs Ms Fs Bs : ℝ) (hkds : 0 < kds) (hkrs : 0 < krs) (hMs : 0 < Ms) (hFs : 0 < Fs)
    (hBs : 0 < Bs) :
    deriv (fun xs ↦ Ms * (kds * (Bs - xs) - krs * (Fs + 2 * xs) ^ 2)) 0 = (-Ms) * (kds + 4 * krs * Fs) := by
  have hder : HasDerivAt (fun xs ↦ Ms * (kds * (Bs - xs) - krs * (Fs + 2 * xs) ^ 2)) _ 0 :=
    ((((hasDerivAt_id' _).const_sub Bs).const_mul kds).fun_sub (((((hasDerivAt_id' _).const_mul 2).const_add Fs).fun_pow 2).const_mul krs)).const_mul Ms
  rw [hder.deriv]
  ring

/-- With constant partner density, the derivative of the net production rate of F₂ with respect to [F₂] and that of the net production rate of F with respect to [F], taken at the densities Bs and Fs, add up to −Ms·(kds + 4·krs·Fs). -/
theorem trace_of_rate_equation_jacobian (kds krs Ms Fs Bs : ℝ) (hkds : 0 < kds) (hkrs : 0 < krs) (hMs : 0 < Ms) (hFs : 0 < Fs)
    (hBs : 0 < Bs) :
    deriv (fun Bs ↦ (-Ms) * (kds * Bs - krs * Fs ^ 2)) Bs + deriv (fun Fs ↦ 2 * Ms * (kds * Bs - krs * Fs ^ 2)) Fs = (-Ms) * (kds + 4 * krs * Fs) := by
  have hder1 : HasDerivAt (fun Bs ↦ (-Ms) * (kds * Bs - krs * Fs ^ 2)) _ Bs :=
    (((hasDerivAt_id' _).const_mul kds).sub_const (krs * Fs ^ 2)).const_mul (-Ms)
  have hder2 : HasDerivAt (fun Fs ↦ 2 * Ms * (kds * Bs - krs * Fs ^ 2)) _ Fs :=
    ((((hasDerivAt_id' _).fun_pow 2).const_mul krs).const_sub (kds * Bs)).const_mul (2 * Ms)
  rw [hder1.deriv, hder2.deriv]
  ring

/-- The factor K + 4·Fs of the relaxation rate 1/τ = krs·Ms·(K + 4·Fs) has the square K² + 16·K·N, where K = Fs²/Bs and N = Bs + Fs/2 is the density F₂ would have if all atoms were recombined. -/
theorem relaxation_factor_squared_from_fluorine_content (Fs Bs : ℝ) (hFs : 0 < Fs) (hBs : 0 < Bs) :
    (Fs ^ 2 / Bs + 4 * Fs) ^ 2 = (Fs ^ 2 / Bs) ^ 2 + 16 * (Fs ^ 2 / Bs) * (Bs + Fs / 2) := by
  field_simp
  ring

/-- With K = Fs²/Bs and the degree of dissociation α = Fs/(Fs + 2·Bs), the factor K + 4·Fs of the relaxation rate equals K·(2 − α)/α. -/
theorem relaxation_factor_from_degree_of_dissociation (Fs Bs : ℝ) (hFs : 0 < Fs) (hBs : 0 < Bs) :
    Fs ^ 2 / Bs * (2 - Fs / (Fs + 2 * Bs)) / (Fs / (Fs + 2 * Bs)) = Fs ^ 2 / Bs + 4 * Fs := by
  field_simp
  ring

/-- For a positive initial displacement xz, the function x = xz·exp(−ts/taus)/(1 + (xz/Xs)·(1 − exp(−ts/taus))) satisfies dx/dts = −(x/taus)·(1 + x/Xs) at positive times where its denominator is nonzero. -/
theorem finite_displacement_solves_nonlinear_rate_equation (xz ts taus Xs : ℝ) (hxz : 0 < xz) (hts : 0 < ts) (htaus : 0 < taus) (hXs : 0 < Xs)
    (hne : 1 + xz / Xs * (1 - exp ((-ts) / taus)) ≠ 0) :
    deriv (fun ts ↦ xz * exp ((-ts) / taus) / (1 + xz / Xs * (1 - exp ((-ts) / taus)))) ts = (-(xz * exp ((-ts) / taus) / (1 + xz / Xs * (1 - exp ((-ts) / taus))))) / taus * (1 + xz * exp ((-ts) / taus) / (1 + xz / Xs * (1 - exp ((-ts) / taus))) / Xs) := by
  have hder : HasDerivAt (fun ts ↦ xz * exp ((-ts) / taus) / (1 + xz / Xs * (1 - exp ((-ts) / taus)))) _ ts :=
    (((hasDerivAt_id' _).fun_neg.div_const taus).exp.const_mul xz).fun_div (((((hasDerivAt_id' _).fun_neg.div_const taus).exp.const_sub 1).const_mul (xz / Xs)).const_add 1) hne
  rw [hder.deriv]
  grind

/-- The ratio of the dissociation rate to the recombination rate minus one, K·[F₂]/[F]² − 1, has the derivative −(1/Bs + 4/Fs) with respect to the displacement at equilibrium. -/
theorem slope_of_dissociation_to_recombination_ratio (Fs Bs : ℝ) (hFs : 0 < Fs) (hBs : 0 < Bs) (hne : (Fs + 2 * 0) ^ 2 ≠ 0) :
    deriv (fun xs ↦ Fs ^ 2 / Bs * (Bs - xs) / (Fs + 2 * xs) ^ 2 - 1) 0 = -(1 / Bs + 4 / Fs) := by
  have hder : HasDerivAt (fun xs ↦ Fs ^ 2 / Bs * (Bs - xs) / (Fs + 2 * xs) ^ 2 - 1) _ 0 :=
    ((((hasDerivAt_id' _).const_sub Bs).const_mul (Fs ^ 2 / Bs)).fun_div ((((hasDerivAt_id' _).const_mul 2).const_add Fs).fun_pow 2) (by positivity)).sub_const 1
  rw [hder.deriv]
  field_simp
  ring

/-- With partner density Ms + xs and kds = krs·Fs²/Bs, the net dissociation rate at a positive displacement xs factors as −(xs/τ)·(1 + xs/Xs)·(1 + xs/Ms), where 1/τ = Ms·(kds + 4·krs·Fs) and Xs = Fs + Fs²/(4·Bs). -/
theorem net_rate_factorization_with_all_particles_as_partners (krs Ms Fs Bs xs : ℝ) (hkrs : 0 < krs) (hMs : 0 < Ms) (hFs : 0 < Fs) (hBs : 0 < Bs)
    (hxs : 0 < xs) :
    (Ms + xs) * (krs * Fs ^ 2 / Bs * (Bs - xs) - krs * (Fs + 2 * xs) ^ 2) = (-xs) * Ms * (krs * Fs ^ 2 / Bs + 4 * krs * Fs) * (1 + xs / (Fs + Fs ^ 2 / (4 * Bs))) * (1 + xs / Ms) := by
  field_simp
  ring

/-- For a gas with partner density Ms + xs together with a catalytic wall, the derivative of the net dissociation rate with respect to the displacement at equilibrium is −(1/Bs + 4/Fs) times the sum of the equilibrium exchange rates of the gas, krs·Ms·Fs², and of the wall, kws·Fs. -/
theorem net_rate_slope_with_catalytic_wall (krs Ms Fs Bs kws : ℝ) (hkrs : 0 < krs) (hMs : 0 < Ms) (hFs : 0 < Fs) (hBs : 0 < Bs)
    (hkws : 0 < kws) (hne : (Fs + 2 * 0) ^ 2 ≠ 0) :
    deriv (fun xs ↦ (krs * (Ms + xs) * (Fs + 2 * xs) ^ 2 + kws * (Fs + 2 * xs)) * (Fs ^ 2 / Bs * (Bs - xs) / (Fs + 2 * xs) ^ 2 - 1)) 0 = (-(krs * Ms * Fs ^ 2 + kws * Fs)) * (1 / Bs + 4 / Fs) := by
  have hder : HasDerivAt (fun xs ↦ (krs * (Ms + xs) * (Fs + 2 * xs) ^ 2 + kws * (Fs + 2 * xs)) * (Fs ^ 2 / Bs * (Bs - xs) / (Fs + 2 * xs) ^ 2 - 1)) _ 0 :=
    (((((hasDerivAt_id' _).const_add Ms).const_mul krs).fun_mul ((((hasDerivAt_id' _).const_mul 2).const_add Fs).fun_pow 2)).fun_add ((((hasDerivAt_id' _).const_mul 2).const_add Fs).const_mul kws)).fun_mul (((((hasDerivAt_id' _).const_sub Bs).const_mul (Fs ^ 2 / Bs)).fun_div ((((hasDerivAt_id' _).const_mul 2).const_add Fs).fun_pow 2) (by positivity)).sub_const 1)
  rw [hder.deriv]
  field_simp
  ring

end RelaxationTimeOfTheDissociationEquilibrium
